import Mathlib

/-!
# Free energy of diblock copolymer lamellae between parallel walls

Lamellae of an incompressible, fully separated AB diblock copolymer lie parallel to two flat walls. The chains with junctions on one A/B interface form a monolayer. Each chain has a stretching energy proportional to the square of the monolayer's thickness, and each interface costs γ per unit area. The free energy per chain is lowest at the thickness h₀.

lam is the thickness of a monolayer divided by h₀. x is the thickness of one monolayer in a stack, and y is the mean thickness in that stack. w is the width filled by the copolymer divided by h₀, and q is the number of interfaces, treated as a positive real number. With equally thick monolayers, the stack's free energy per unit wall area, in units of γ, is q + w³/(2q²).
-/

open Real

namespace FreeEnergyOfDiblockCopolymerLamellae

/-- The free energy per chain in a monolayer of thickness lam·h₀, divided by its value at h₀, exceeds 1 by (lam − 1)²(lam + 2)/(3·lam). -/
theorem relative_excess_free_energy_of_monolayer (lam : ℝ) (hlam : 0 < lam) :
    (lam ^ 2 + 2 / lam) / 3 - 1 = (lam - 1) ^ 2 * (lam + 2) / (3 * lam) := by
  field_simp
  ring

/-- The cube of a monolayer's thickness x differs from the tangent to the cube at the mean thickness y by (x − y)²(x + 2y). -/
theorem cubed_thickness_sub_tangent_at_mean (x y : ℝ) (hx : 0 < x) (hy : 0 < y) :
    x ^ 3 - (3 * y ^ 2 * x - 2 * y ^ 3) = (x - y) ^ 2 * (x + 2 * y) := by
  ring

/-- Going from q to q + 2 interfaces at fixed width, with equally thick monolayers in each stack, changes the free energy per unit wall area by 2 − 2(q + 1)w³/(q²(q + 2)²) in units of γ. -/
theorem free_energy_change_on_adding_two_interfaces (w q : ℝ) (hw : 0 < w) (hq : 0 < q) :
    q + 2 + w ^ 3 / (2 * (q + 2) ^ 2) - (q + w ^ 3 / (2 * q ^ 2)) = 2 - 2 * (q + 1) * w ^ 3 / (q ^ 2 * (q + 2) ^ 2) := by
  field_simp
  ring

end FreeEnergyOfDiblockCopolymerLamellae
